import Mathlib

/-!
# Potassium pile-up next to a cation-free zone in glass

A voltage across a borosilicate film drives mobile Na⁺ and K⁺ away from an anode that supplies no cations. Next to the anode a zone of width X loses both ions. Beside it lies a neutral layer in which K⁺ fills every mobile-cation site, followed by unchanged glass. The fronts are sharp, and the fixed charge in the layer and the unchanged glass stays in place. cN and cK are the uniform initial concentrations of mobile Na⁺ and K⁺. s is the initial distance of a K⁺ ion from the anode, for ions that rest until the front between layer and unchanged glass reaches them. r is the ratio of K⁺ mobility to Na⁺ mobility when potassium also drifts in the unchanged glass.
-/

open Real

namespace PotassiumPileUpNextToA

/-- If K⁺ ions starting at s end at s + X − s·cN/(cN + cK), their initial concentration cK divided by the derivative of final position with respect to s equals cN + cK, the initial concentration of all mobile cations. -/
theorem potassium_concentration_after_displacement (s X cN cK : ℝ) (hs : 0 < s) (hX : 0 < X) (hcN : 0 < cN) (hcK : 0 < cK)
    (hne : deriv (fun s ↦ s + X - s * cN / (cN + cK)) s ≠ 0) :
    cK / deriv (fun s ↦ s + X - s * cN / (cN + cK)) s = cN + cK := by
  have hder : HasDerivAt (fun s ↦ s + X - s * cN / (cN + cK)) _ s :=
    ((hasDerivAt_id' _).add_const X).fun_sub (((hasDerivAt_id' _).mul_const cN).div_const (cN + cK))
  rw [hder.deriv]
  grind

/-- For a layer of width X·cK·(1 − r)/(cN + r·cK), the potassium initially present in the cation-free zone and the layer equals the potassium in the final layer plus the share r·cK/(cN + r·cK) of the (cN + cK)·X cations passed, all per unit area. -/
theorem potassium_budget_with_drift_in_unchanged_glass (X cN cK r : ℝ) (hX : 0 < X) (hcN : 0 < cN) (hcK : 0 < cK) (hr : 0 < r) :
    cK * (X + X * cK * (1 - r) / (cN + r * cK)) = (cN + cK) * X * cK * (1 - r) / (cN + r * cK) + r * cK / (cN + r * cK) * (cN + cK) * X := by
  field_simp
  ring

end PotassiumPileUpNextToA
